import Mathlib

/-!
# Gas-gap conductance between rough walls: column profile and roughness-factor identities

Gas at rest conducts heat between rough isothermal walls with temperature jump lengths g1 (lower) and g2 (upper); Mm = g1+g2. Each vertical column is treated as a flat gap. Here x is the lateral coordinate, z the height, zl and zu the wall heights, gap = zu−zl, and ell = gap+Mm. The gas temperature, scaled so that the lower wall has 0 and the upper 1, is thc = (z−zl+g1)/ell.

The gap has mean dd, local deviation u and root-mean-square deviation ss; Dd = dd+Mm. The roughness factor, the column-averaged conductance relative to that of a uniform gap dd, is the mean of Dd/(Dd+u). To bound it, 1/(Dd+u) is expanded about u = v, and u in the remainder's denominator is replaced by an end value w of its range. Averaging and multiplying by Dd gives the expression Bnd.
-/

open Real

namespace GasGapConductanceBetweenRoughWalls

/-- With the lower wall at height 0, the linear column profile at that wall equals g1 times its slope in z. This is the temperature jump condition at the lower wall. -/
theorem column_profile_jump_condition_lower_wall (z g1 g2 gap : ℝ) (hz : 0 < z) (hg1 : 0 < g1) (hg2 : 0 < g2) (hgap : 0 < gap) :
    (0 + g1) / (gap + g1 + g2) = g1 * deriv (fun z ↦ (z + g1) / (gap + g1 + g2)) z := by
  have hder : HasDerivAt (fun z ↦ (z + g1) / (gap + g1 + g2)) _ z :=
    ((hasDerivAt_id' _).add_const g1).div_const (gap + g1 + g2)
  rw [hder.deriv]
  ring

/-- With the walls at heights 0 and gap, 1 minus the column profile at the upper wall equals g2 times its slope in z. This is the temperature jump condition at the upper wall. -/
theorem column_profile_jump_condition_upper_wall (z g1 g2 gap : ℝ) (hz : 0 < z) (hg1 : 0 < g1) (hg2 : 0 < g2) (hgap : 0 < gap) :
    1 - (gap + g1) / (gap + g1 + g2) = g2 * deriv (fun z ↦ (z + g1) / (gap + g1 + g2)) z := by
  have hder : HasDerivAt (fun z ↦ (z + g1) / (gap + g1 + g2)) _ z :=
    ((hasDerivAt_id' _).add_const g1).div_const (gap + g1 + g2)
  rw [hder.deriv]
  field_simp
  ring

/-- For the particular walls zl = sin(x)/5 and zu = 3 + cos(2x)/4, at positive x and z, the x-derivative of the column profile is −1/ell times the sum of the lower and upper wall slopes weighted by 1 − thc and thc. -/
theorem column_profile_lateral_derivative_for_sinusoidal_walls (z g1 g2 x zl zu ell thc : ℝ) (hz : 0 < z) (hg1 : 0 < g1) (hg2 : 0 < g2) (hx : 0 < x)
    (hne : ell ≠ 0) (hne1 : 3 + cos (2 * x) / 4 - sin x / 5 + g1 + g2 ≠ 0)
    (ezl : zl = sin x / 5) (ezu : zu = 3 + cos (2 * x) / 4) (eell : ell = zu - zl + g1 + g2)
    (ethc : thc = (z - zl + g1) / ell) :
    deriv (fun x ↦ (z - sin x / 5 + g1) / (3 + cos (2 * x) / 4 - sin x / 5 + g1 + g2)) x = (-((1 - thc) * deriv (fun x ↦ sin x / 5) x + thc * deriv (fun x ↦ 3 + cos (2 * x) / 4) x)) / ell := by
  subst ethc eell ezu ezl
  have hder1 : HasDerivAt (fun x ↦ (z - sin x / 5 + g1) / (3 + cos (2 * x) / 4 - sin x / 5 + g1 + g2)) _ x :=
    ((((hasDerivAt_id' _).sin.div_const 5).const_sub z).add_const g1).fun_div (((((((hasDerivAt_id' _).const_mul 2).cos.div_const 4).const_add 3).fun_sub ((hasDerivAt_id' _).sin.div_const 5)).add_const g1).add_const g2) hne1
  have hder2 : HasDerivAt (fun x ↦ sin x / 5) _ x :=
    (hasDerivAt_id' _).sin.div_const 5
  have hder3 : HasDerivAt (fun x ↦ 3 + cos (2 * x) / 4) _ x :=
    (((hasDerivAt_id' _).const_mul 2).cos.div_const 4).const_add 3
  rw [hder1.deriv, hder2.deriv, hder3.deriv]
  grind

/-- For a positive deviation u, the local conductance ratio Dd/(Dd + u) equals 1 − u/Dd plus the remainder u²/(Dd(Dd + u)). -/
theorem local_conductance_ratio_linear_term_and_remainder (Dd u : ℝ) (hDd : 0 < Dd) (hu : 0 < u) :
    Dd / (Dd + u) = 1 - u / Dd + u ^ 2 / (Dd * (Dd + u)) := by
  field_simp
  ring

/-- For positive u and v, 1/(Dd + u) equals its first-order expansion about u = v plus the remainder (u − v)²/((Dd + v)²(Dd + u)). -/
theorem inverse_column_length_expansion_about_point (Dd u v : ℝ) (hDd : 0 < Dd) (hu : 0 < u) (hv : 0 < v) :
    1 / (Dd + u) = 1 / (Dd + v) - (u - v) / (Dd + v) ^ 2 + (u - v) ^ 2 / ((Dd + v) ^ 2 * (Dd + u)) := by
  field_simp
  ring

/-- For positive v and w, Dd times the sum of the three averaged expansion terms equals Bnd, written as a single fraction with denominator (Dd + v)²(Dd + w). -/
theorem bound_expression_over_common_denominator (Dd v w ss Bnd : ℝ) (hDd : 0 < Dd) (hv : 0 < v) (hw : 0 < w) (hss : 0 < ss)
    (eBnd : Bnd = Dd * ((Dd + 2 * v) * (Dd + w) + ss ^ 2 + v ^ 2) / ((Dd + v) ^ 2 * (Dd + w))) :
    Dd * (1 / (Dd + v) + v / (Dd + v) ^ 2 + (ss ^ 2 + v ^ 2) / ((Dd + v) ^ 2 * (Dd + w))) = Bnd := by
  subst eBnd
  field_simp
  ring

/-- The numerator of Bnd/Dd, with −v·w written in place of ss², factorises as (Dd + v)(Dd + v + w). The identity is stated for positive v and w. -/
theorem bound_numerator_factorises (Dd v w : ℝ) (hDd : 0 < Dd) (hv : 0 < v) (hw : 0 < w) :
    (Dd + 2 * v) * (Dd + w) - v * w + v ^ 2 = (Dd + v) * (Dd + v + w) := by
  ring

/-- For a positive end value w and nonzero denominators, the expression Bnd at v = −ss²/w equals 1 + ss²/((Dd − ss²/w)(Dd + w)). -/
theorem bound_expression_at_chosen_expansion_point (Dd w ss : ℝ) (hDd : 0 < Dd) (hw : 0 < w) (hss : 0 < ss)
    (hne : (Dd + (-ss ^ 2) / w) ^ 2 * (Dd + w) ≠ 0) (hne1 : (Dd - ss ^ 2 / w) * (Dd + w) ≠ 0) :
    Dd * ((Dd + 2 * ((-ss ^ 2) / w)) * (Dd + w) + ss ^ 2 + ((-ss ^ 2) / w) ^ 2) / ((Dd + (-ss ^ 2) / w) ^ 2 * (Dd + w)) = 1 + ss ^ 2 / ((Dd - ss ^ 2 / w) * (Dd + w)) := by
  grind

/-- The upper-bound expression 1 + ss²/(Mm(Mm + dd + ss²/dd)) equals the mean of the local conductance ratio (dd + Mm)/(gap + Mm) at the gap values 0 and dd + ss²/dd, weighted in the proportion ss² to dd². -/
theorem upper_bound_expression_as_weighted_mean (ss dd Mm : ℝ) (hss : 0 < ss) (hdd : 0 < dd) (hMm : 0 < Mm) :
    (dd + Mm) * (ss ^ 2 / Mm + dd ^ 2 / (Mm + dd + ss ^ 2 / dd)) / (ss ^ 2 + dd ^ 2) = 1 + ss ^ 2 / (Mm * (Mm + dd + ss ^ 2 / dd)) := by
  field_simp
  ring

/-- The simplified upper-bound expression 1 + ss²/(Mm(Mm + 2·ss)) equals the arithmetic mean of (ss + Mm)/(gap + Mm) at the gap values 0 and 2·ss. -/
theorem simplified_upper_bound_expression_as_arithmetic_mean (ss Mm : ℝ) (hss : 0 < ss) (hMm : 0 < Mm) :
    (ss + Mm) * (1 / Mm + 1 / (2 * ss + Mm)) / 2 = 1 + ss ^ 2 / (Mm * (Mm + 2 * ss)) := by
  field_simp
  ring

/-- When the total jump length Mm equals the roughness ss, the expression 1 + ss²/(Mm(Mm + 2·ss)) equals 4/3. -/
theorem upper_bound_expression_is_four_thirds_when_jump_equals_roughness (ss : ℝ) (hss : 0 < ss) :
    1 + ss ^ 2 / (ss * (ss + 2 * ss)) = 4 / 3 := by
  field_simp
  ring

end GasGapConductanceBetweenRoughWalls
